import Mathlib

/-!
# Classical and exchange–correlation energies of a model cation–anion pair

In atomic units, cation A and anion B are point cores of charge +1, a distance R apart, sharing two electrons in one orbital; products of orbitals on different atoms are dropped. A holds 1 − q electrons and B holds 1 + q, so their net charges are q and −q. The electron clouds are spherical and disjoint. A's is centred on its core; B's is shifted by d towards A, and u = d/R < 1. V_cl is the Coulomb energy between the atoms' total charge densities.

The orbital energies differ by Δ > 0 and the coupling is t₀·exp(−R/λ). With y = R/λ and g = 2t₀/Δ, the lower eigenvector gives q² = 1/(1 + g²·exp(−2y)) and the delocalisation index δ = 1 − q². At d = 0, the interatomic exchange–correlation energy is V_xc = −δ/(2R).
-/

open Real

namespace ClassicalAndExchangeCorrelationEnergiesOf

/-- The four contributions to R·V_cl (core with core, core A with cloud B, cloud A with core B, and cloud with cloud) sum to −q(q + u)/(1 − u). -/
theorem coulomb_terms_sum_to_classical_energy (q u : ℝ) (hq : 0 < q) (hu : 0 < u) (hne : 1 - u ≠ 0) :
    1 - (1 + q) / (1 - u) - (1 - q) + (1 - q) * (1 + q) / (1 - u) = (-q) * (q + u) / (1 - u) := by
  field_simp
  ring

/-- For fixed q > 0, the ratio of V_cl to the point-charge energy −q²/R, which is (q + u)/(q(1 − u)), has derivative 1 + 1/q with respect to u at u = 0. -/
theorem classical_to_point_charge_ratio_slope_at_zero_shift (q : ℝ) (hq : 0 < q) (hne : q * (1 - 0) ≠ 0) :
    deriv (fun u ↦ (q + u) / (q * (1 - u))) 0 = 1 + 1 / q := by
  have hder : HasDerivAt (fun u ↦ (q + u) / (q * (1 - u))) _ 0 :=
    ((hasDerivAt_id' _).const_add q).fun_div (((hasDerivAt_id' _).const_sub 1).const_mul q) (by positivity)
  rw [hder.deriv]
  field_simp
  ring

/-- At d = 0 and fixed g, the logarithmic slope of λ|V_xc| = δ/(2y) against y is −1 − 2y/(1 + g²·exp(−2y)). That is, d ln|V_xc|/d ln R = −1 − 2q²R/λ. -/
theorem exchange_correlation_log_slope_with_distance (y g : ℝ) (hy : 0 < y) (hg : 0 < g) :
    y * deriv (fun y ↦ log (g ^ 2 * exp ((-2) * y) / (1 + g ^ 2 * exp ((-2) * y)) / (2 * y))) y = (-1) - 2 * y / (1 + g ^ 2 * exp ((-2) * y)) := by
  have hder : HasDerivAt (fun y ↦ log (g ^ 2 * exp ((-2) * y) / (1 + g ^ 2 * exp ((-2) * y)) / (2 * y))) _ y :=
    (((((hasDerivAt_id' _).const_mul (-2)).exp.const_mul (g ^ 2)).fun_div ((((hasDerivAt_id' _).const_mul (-2)).exp.const_mul (g ^ 2)).const_add 1) (by positivity)).fun_div ((hasDerivAt_id' _).const_mul 2) (by positivity)).log (by positivity)
  rw [hder.deriv]
  field_simp
  ring

end ClassicalAndExchangeCorrelationEnergiesOf
